import Mathlib

/-!
# Majority probability and gain in triple modular redundancy

A logic block is built three times, and a voter passes on the majority of the three output bits. Reliability is the probability of delivering the correct bit at the end of a mission. The modules fail independently, and a failed module delivers the wrong bit.

For equal modules, r is the reliability of each. Counting states gives the probability that at least two work, M = 3r² − 2r³. The gain factor G = M/r = 3r − 2r² compares the majority, with a perfect voter, to one module. Relative to one chosen module, voting corrects an error with probability (1 − r)r² and introduces one with probability r(1 − r)². The net gain divided by r is therefore (1 − r)(2r − 1).

For unequal modules with reliabilities p, q and w, at least two work with probability pq + pw + qw − 2pqw.
-/

open Real

namespace MajorityProbabilityAndGainInTriple

/-- For r > 0, the derivative of the gain factor 3r − 2r² with respect to the module reliability r is 3 − 4r. -/
theorem gain_factor_derivative (r : ℝ) (hr : 0 < r) :
    deriv (fun r ↦ 3 * r - 2 * r ^ 2) r = 3 - 4 * r := by
  have hder : HasDerivAt (fun r ↦ 3 * r - 2 * r ^ 2) _ r :=
    ((hasDerivAt_id' _).const_mul 3).fun_sub (((hasDerivAt_id' _).fun_pow 2).const_mul 2)
  rw [hder.deriv]
  ring

/-- For r > 0, the module reliability r multiplied by one plus the relative net gain (1 − r)(2r − 1) equals the majority probability 3r² − 2r³. -/
theorem net_gain_form_eq_majority_probability (r : ℝ) (hr : 0 < r) :
    r * (1 + (1 - r) * (2 * r - 1)) = 3 * r ^ 2 - 2 * r ^ 3 := by
  ring

/-- For r > 0, the relative net gain from voting, (1 − r)(2r − 1), equals 1/8 − (3 − 4r)²/8. -/
theorem relative_net_gain_completed_square (r : ℝ) (hr : 0 < r) :
    (1 - r) * (2 * r - 1) = 1 / 8 - (3 - 4 * r) ^ 2 / 8 := by
  ring

/-- For positive module reliabilities p, q and w, the derivative of the majority probability pq + pw + qw − 2pqw with respect to q, at fixed p and w, is p(1 − w) + w(1 − p). -/
theorem unequal_modules_majority_probability_derivative (p q w : ℝ) (hp : 0 < p) (hq : 0 < q) (hw : 0 < w) :
    deriv (fun q ↦ p * q + p * w + q * w - 2 * p * q * w) q = p * (1 - w) + w * (1 - p) := by
  have hder : HasDerivAt (fun q ↦ p * q + p * w + q * w - 2 * p * q * w) _ q :=
    ((((hasDerivAt_id' _).const_mul p).add_const (p * w)).fun_add ((hasDerivAt_id' _).mul_const w)).fun_sub (((hasDerivAt_id' _).const_mul (2 * p)).mul_const w)
  rw [hder.deriv]
  ring

end MajorityProbabilityAndGainInTriple
